import Mathlib

/-!
# Population relaxation and coherence limits of a spin 1

The ground state of an NV⁻ centre in diamond is a spin 1 with the levels |0⟩, |+⟩ and |−⟩. It evolves freely, weakly coupled to a stationary environment with a short memory. Om is the rate of jumps from |0⟩ to |+⟩, from |0⟩ to |−⟩, and of each reverse jump; ga is the rate from |+⟩ to |−⟩ and equally back. At time t the levels have the populations f0, fp and fm, in this order. q0 is the initial population of |0⟩, and qd is the initial population of |+⟩ minus that of |−⟩. The populations relax at the two rates 3·Om and Om + 2·ga. Without pure dephasing, the coherence between two levels decays at half the sum of their total exit rates, which are 2·Om for |0⟩ and Om + ga for |+⟩ and for |−⟩.
-/

open Real

namespace PopulationRelaxationAndCoherenceLimitsOf

/-- The exponential expression for the population of |0⟩ satisfies its rate equation. Its time derivative is the gain from |+⟩ and |−⟩ at rate Om each, minus the loss at the total rate 2·Om. -/
theorem population_zero_satisfies_rate_equation (Om ga t q0 qd f0 fm fp : ℝ) (hOm : 0 < Om) (hga : 0 < ga) (ht : 0 < t)
    (ef0 : f0 = 1 / 3 + (q0 - 1 / 3) * exp ((-3) * Om * t))
    (efm : fm = 1 / 3 - (q0 - 1 / 3) * exp ((-3) * Om * t) / 2 - qd * exp ((-(Om + 2 * ga)) * t) / 2)
    (efp : fp = 1 / 3 - (q0 - 1 / 3) * exp ((-3) * Om * t) / 2 + qd * exp ((-(Om + 2 * ga)) * t) / 2) :
    deriv (fun t ↦ 1 / 3 + (q0 - 1 / 3) * exp ((-3) * Om * t)) t = (-2) * Om * f0 + Om * (fp + fm) := by
  subst efp efm ef0
  have hder : HasDerivAt (fun t ↦ 1 / 3 + (q0 - 1 / 3) * exp ((-3) * Om * t)) _ t :=
    (((hasDerivAt_id' _).const_mul ((-3) * Om)).exp.const_mul (q0 - 1 / 3)).const_add (1 / 3)
  rw [hder.deriv]
  ring

/-- The expression for the population of |+⟩, with its two exponentials, satisfies its rate equation. Its time derivative is the gain from |0⟩ at rate Om and from |−⟩ at rate ga, minus the loss at the total rate Om + ga. -/
theorem population_plus_satisfies_rate_equation (Om ga t q0 qd f0 fm fp : ℝ) (hOm : 0 < Om) (hga : 0 < ga) (ht : 0 < t)
    (ef0 : f0 = 1 / 3 + (q0 - 1 / 3) * exp ((-3) * Om * t))
    (efm : fm = 1 / 3 - (q0 - 1 / 3) * exp ((-3) * Om * t) / 2 - qd * exp ((-(Om + 2 * ga)) * t) / 2)
    (efp : fp = 1 / 3 - (q0 - 1 / 3) * exp ((-3) * Om * t) / 2 + qd * exp ((-(Om + 2 * ga)) * t) / 2) :
    deriv (fun t ↦ 1 / 3 - (q0 - 1 / 3) * exp ((-3) * Om * t) / 2 + qd * exp ((-(Om + 2 * ga)) * t) / 2) t = Om * f0 - (Om + ga) * fp + ga * fm := by
  subst efp efm ef0
  have hder : HasDerivAt (fun t ↦ 1 / 3 - (q0 - 1 / 3) * exp ((-3) * Om * t) / 2 + qd * exp ((-(Om + 2 * ga)) * t) / 2) _ t :=
    (((((hasDerivAt_id' _).const_mul ((-3) * Om)).exp.const_mul (q0 - 1 / 3)).div_const 2).const_sub (1 / 3)).fun_add ((((hasDerivAt_id' _).const_mul (-(Om + 2 * ga))).exp.const_mul qd).div_const 2)
  rw [hder.deriv]
  ring

/-- The expression for the population of |−⟩, with its two exponentials, satisfies its rate equation. Its time derivative is the gain from |0⟩ at rate Om and from |+⟩ at rate ga, minus the loss at the total rate Om + ga. -/
theorem population_minus_satisfies_rate_equation (Om ga t q0 qd f0 fm fp : ℝ) (hOm : 0 < Om) (hga : 0 < ga) (ht : 0 < t)
    (ef0 : f0 = 1 / 3 + (q0 - 1 / 3) * exp ((-3) * Om * t))
    (efm : fm = 1 / 3 - (q0 - 1 / 3) * exp ((-3) * Om * t) / 2 - qd * exp ((-(Om + 2 * ga)) * t) / 2)
    (efp : fp = 1 / 3 - (q0 - 1 / 3) * exp ((-3) * Om * t) / 2 + qd * exp ((-(Om + 2 * ga)) * t) / 2) :
    deriv (fun t ↦ 1 / 3 - (q0 - 1 / 3) * exp ((-3) * Om * t) / 2 - qd * exp ((-(Om + 2 * ga)) * t) / 2) t = Om * f0 + ga * fp - (Om + ga) * fm := by
  subst efp efm ef0
  have hder : HasDerivAt (fun t ↦ 1 / 3 - (q0 - 1 / 3) * exp ((-3) * Om * t) / 2 - qd * exp ((-(Om + 2 * ga)) * t) / 2) _ t :=
    (((((hasDerivAt_id' _).const_mul ((-3) * Om)).exp.const_mul (q0 - 1 / 3)).div_const 2).const_sub (1 / 3)).fun_sub ((((hasDerivAt_id' _).const_mul (-(Om + 2 * ga))).exp.const_mul qd).div_const 2)
  rw [hder.deriv]
  ring

/-- Five twelfths of the relaxation rate 3·Om plus one quarter of the relaxation rate Om + 2·ga equals (3·Om + ga)/2, the decay rate of the coherence of |0⟩ with |+⟩ or |−⟩ without pure dephasing. -/
theorem single_quantum_decay_rate_from_relaxation_rates (Om ga : ℝ) (hOm : 0 < Om) (hga : 0 < ga) :
    5 * (3 * Om) / 12 + (Om + 2 * ga) / 4 = (3 * Om + ga) / 2 := by
  ring

/-- One sixth of the relaxation rate 3·Om plus one half of the relaxation rate Om + 2·ga equals Om + ga, the decay rate of the coherence of |+⟩ with |−⟩ without pure dephasing. -/
theorem double_quantum_decay_rate_from_relaxation_rates (Om ga : ℝ) (hOm : 0 < Om) (hga : 0 < ga) :
    3 * Om / 6 + (Om + 2 * ga) / 2 = Om + ga := by
  ring

end PopulationRelaxationAndCoherenceLimitsOf
